import Mathlib

/-!
# Overlay error from the signals of two biased grating targets at several wavelengths

Two targets each have a top grating over a bottom grating of pitch P, displaced by x = ov + dd and x = ov − dd, where ov is the overlay error and dd the programmed bias. A target's signal is its +1 minus its −1 order intensity. In a two-wave model at normal incidence it equals −4·t·b·sin(be)·sin(q·x), where t and b are the amplitudes diffracted by the top and bottom gratings, be is their relative phase, and q = 2π/P. Linearising in x and adding an offset cc, assumed equal for both targets and all wavelengths, gives the signals A₊ = Kw·(ov + dd) + cc and A₋ = Kw·(ov − dd) + cc. The sensitivity Kw = −4·t·b·q·sin(be) varies with wavelength. Write s = (ov + dd)/(ov − dd). The theorems take t, b, q, be, Kw, ov, dd and cc positive wherever they occur.
-/

open Real

namespace OverlayErrorFromTheSignalsOf

/-- The derivative of the signal −4·t·b·sin(be)·sin(q·x) with respect to the displacement x, at x = 0, is −4·t·b·q·sin(be). -/
theorem signal_derivative_at_zero_shift (t b q be : ℝ) (ht : 0 < t) (hb : 0 < b) (hq : 0 < q) (hbe : 0 < be) :
    deriv (fun x ↦ (-4) * t * b * sin be * sin (q * x)) 0 = (-4) * t * b * q * sin be := by
  have hder : HasDerivAt (fun x ↦ (-4) * t * b * sin be * sin (q * x)) _ 0 :=
    ((hasDerivAt_id' _).const_mul q).sin.const_mul ((-4) * t * b * sin be)
  rw [hder.deriv]
  simp
  ring

/-- For ov ≠ dd, the derivative of A₊ with respect to the sensitivity Kw divided by that of A₋ is s = (ov + dd)/(ov − dd), which contains neither Kw nor the offset cc. -/
theorem ratio_of_signal_derivatives_in_sensitivity (Kw ov dd cc : ℝ) (hKw : 0 < Kw) (hov : 0 < ov) (hdd : 0 < dd) (hcc : 0 < cc)
    (hne : deriv (fun Kw ↦ Kw * (ov - dd) + cc) Kw ≠ 0) (hne1 : ov - dd ≠ 0) :
    deriv (fun Kw ↦ Kw * (ov + dd) + cc) Kw / deriv (fun Kw ↦ Kw * (ov - dd) + cc) Kw = (ov + dd) / (ov - dd) := by
  have hder1 : HasDerivAt (fun Kw ↦ Kw * (ov + dd) + cc) _ Kw :=
    ((hasDerivAt_id' _).mul_const (ov + dd)).add_const cc
  have hder2 : HasDerivAt (fun Kw ↦ Kw * (ov - dd) + cc) _ Kw :=
    ((hasDerivAt_id' _).mul_const (ov - dd)).add_const cc
  rw [hder1.deriv, hder2.deriv]
  ring

/-- For ov ≠ dd, the signals satisfy A₊ − s·A₋ = cc·(1 − s): the point (A₋, A₊) lies on the line with slope s and intercept cc·(1 − s). -/
theorem signal_pair_lies_on_line (Kw ov dd cc : ℝ) (hKw : 0 < Kw) (hov : 0 < ov) (hdd : 0 < dd) (hcc : 0 < cc)
    (hne : ov - dd ≠ 0) :
    Kw * (ov + dd) + cc - (ov + dd) / (ov - dd) * (Kw * (ov - dd) + cc) = cc * (1 - (ov + dd) / (ov - dd)) := by
  field_simp
  ring

/-- For ov ≠ dd and slope s = (ov + dd)/(ov − dd) different from 1, the expression dd·(s + 1)/(s − 1) equals the overlay error ov. -/
theorem overlay_recovered_from_slope (ov dd : ℝ) (hov : 0 < ov) (hdd : 0 < dd) (hne : (ov + dd) / (ov - dd) - 1 ≠ 0)
    (hne1 : ov - dd ≠ 0) :
    dd * ((ov + dd) / (ov - dd) + 1) / ((ov + dd) / (ov - dd) - 1) = ov := by
  grind

/-- When the two signals differ, the single-wavelength estimate dd·(A₊ + A₋)/(A₊ − A₋) equals the overlay error ov plus cc/Kw. -/
theorem single_wavelength_estimate_shifted_by_offset_over_sensitivity (Kw ov dd cc : ℝ) (hKw : 0 < Kw) (hov : 0 < ov) (hdd : 0 < dd) (hcc : 0 < cc)
    (hne : Kw * (ov + dd) + cc - (Kw * (ov - dd) + cc) ≠ 0) :
    dd * (Kw * (ov + dd) + cc + (Kw * (ov - dd) + cc)) / (Kw * (ov + dd) + cc - (Kw * (ov - dd) + cc)) = ov + cc / Kw := by
  field_simp
  ring

end OverlayErrorFromTheSignalsOf
